import Mathlib

/-!
# Roots and iteration maps of the self-consistent GW one-point model

A filled core orbital of energy ε couples with strength g to a zero-frequency boson (ħ=1). In the self-consistent GW approximation, the ratio Y of dressed to free propagator obeys the Dyson equation Y = 1−VY². Here V = g²/s², and s = i(ω−ε), at frequency ω, is taken real and positive, so V>0. With Rt = √(1+4V), the physical root (tending to 1 as V→0) is Yp = (−1+Rt)/(2V), the unphysical root is Ym = (−1−Rt)/(2V), and q = (Rt−1)/(Rt+1).

Three rearrangements serve for iteration: map I sends Y to f1 = 1/(1+VY), map II to (1/Y−1)/V, and map III to f3 = 1−VY². FF is map III applied twice to Y. At V = 3/4, d is the deviation of Y from the physical root 2/3. When old and new iterates are mixed, lam is the weight of the new one.
-/

open Real

namespace RootsAndIterationMapsOfThe

/-- For V > 0, the physical root Yp satisfies the Dyson equation Y = 1 − VY². -/
theorem physical_root_solves_dyson_equation (V Rt Yp : ℝ) (hV : 0 < V) (eRt : Rt = √(1 + 4 * V)) (eYp : Yp = ((-1) + Rt) / (2 * V)) :
    1 - V * Yp ^ 2 = Yp := by
  subst eYp eRt
  grind

/-- For V > 0, the unphysical root Ym satisfies the Dyson equation Y = 1 − VY². -/
theorem unphysical_root_solves_dyson_equation (V Rt Ym : ℝ) (hV : 0 < V) (eRt : Rt = √(1 + 4 * V)) (eYm : Ym = ((-1) - Rt) / (2 * V)) :
    1 - V * Ym ^ 2 = Ym := by
  subst eYm eRt
  grind

/-- The physical root can be written as Yp = 2/(Rt + 1). -/
theorem physical_root_eq_two_div_rt_add_one (V Rt Yp : ℝ) (hV : 0 < V) (eRt : Rt = √(1 + 4 * V)) (eYp : Yp = ((-1) + Rt) / (2 * V)) :
    Yp = 2 / (Rt + 1) := by
  subst eYp eRt
  grind

/-- The negative ratio of the physical to the unphysical root, −Yp/Ym, equals q. -/
theorem neg_ratio_of_roots_eq_q (V Rt Ym Yp q : ℝ) (hV : 0 < V) (hne : Ym ≠ 0) (eRt : Rt = √(1 + 4 * V))
    (eYm : Ym = ((-1) - Rt) / (2 * V)) (eYp : Yp = ((-1) + Rt) / (2 * V))
    (eq : q = (Rt - 1) / (Rt + 1)) :
    (-Yp) / Ym = q := by
  subst eq eYp eYm eRt
  grind

/-- For Y > 0, applying map I and then map II returns Y. -/
theorem map_two_undoes_map_one (V Y f1 : ℝ) (hV : 0 < V) (hY : 0 < Y) (ef1 : f1 = 1 / (1 + V * Y)) :
    (1 / f1 - 1) / V = Y := by
  subst ef1
  field_simp
  ring

/-- The derivative of map I with respect to Y at the physical root is −q. -/
theorem map_one_slope_at_physical_root (V Rt Yp q : ℝ) (hV : 0 < V) (hne : 1 + V * Yp ≠ 0) (eRt : Rt = √(1 + 4 * V))
    (eYp : Yp = ((-1) + Rt) / (2 * V)) (eq : q = (Rt - 1) / (Rt + 1)) :
    deriv (fun Y ↦ 1 / (1 + V * Y)) Yp = -q := by
  subst eq eYp eRt
  have hder : HasDerivAt (fun Y ↦ 1 / (1 + V * Y)) _ (((-1) + √(1 + 4 * V)) / (2 * V)) :=
    (hasDerivAt_const _ 1).fun_div (((hasDerivAt_id' _).const_mul V).const_add 1) (by positivity)
  rw [hder.deriv]
  grind

/-- The derivative of map I with respect to Y at the unphysical root is −1/q. -/
theorem map_one_slope_at_unphysical_root (V Rt Ym q : ℝ) (hV : 0 < V) (hne : 1 + V * Ym ≠ 0) (hne1 : q ≠ 0)
    (eRt : Rt = √(1 + 4 * V)) (eYm : Ym = ((-1) - Rt) / (2 * V))
    (eq : q = (Rt - 1) / (Rt + 1)) :
    deriv (fun Y ↦ 1 / (1 + V * Y)) Ym = (-1) / q := by
  subst eq eYm eRt
  have hder : HasDerivAt (fun Y ↦ 1 / (1 + V * Y)) _ (((-1) - √(1 + 4 * V)) / (2 * V)) :=
    (hasDerivAt_const _ 1).fun_div (((hasDerivAt_id' _).const_mul V).const_add 1) (by positivity)
  rw [hder.deriv]
  grind

/-- The derivative of map III with respect to Y at the physical root is 1 − Rt. -/
theorem map_three_slope_at_physical_root (V Rt Yp : ℝ) (hV : 0 < V) (eRt : Rt = √(1 + 4 * V)) (eYp : Yp = ((-1) + Rt) / (2 * V)) :
    deriv (fun Y ↦ 1 - V * Y ^ 2) Yp = 1 - Rt := by
  subst eYp eRt
  have hder : HasDerivAt (fun Y ↦ 1 - V * Y ^ 2) _ (((-1) + √(1 + 4 * V)) / (2 * V)) :=
    (((hasDerivAt_id' _).fun_pow 2).const_mul V).const_sub 1
  rw [hder.deriv]
  grind

/-- The derivative of map III with respect to Y at the unphysical root is 1 + Rt. -/
theorem map_three_slope_at_unphysical_root (V Rt Ym : ℝ) (hV : 0 < V) (eRt : Rt = √(1 + 4 * V)) (eYm : Ym = ((-1) - Rt) / (2 * V)) :
    deriv (fun Y ↦ 1 - V * Y ^ 2) Ym = 1 + Rt := by
  subst eYm eRt
  have hder : HasDerivAt (fun Y ↦ 1 - V * Y ^ 2) _ (((-1) - √(1 + 4 * V)) / (2 * V)) :=
    (((hasDerivAt_id' _).fun_pow 2).const_mul V).const_sub 1
  rw [hder.deriv]
  grind

/-- For Y > 0, the change FF − Y over two steps of map III is the product of the Dyson residual 1 − Y − VY² and the factor (VY − 1/2)² + 3/4 − V. -/
theorem map_three_double_step_change_factorises (V Y f3 FF : ℝ) (hV : 0 < V) (hY : 0 < Y) (ef3 : f3 = 1 - V * Y ^ 2)
    (eFF : FF = 1 - V * f3 ^ 2) :
    FF - Y = (1 - Y - V * Y ^ 2) * ((V * Y - 1 / 2) ^ 2 + 3 / 4 - V) := by
  subst eFF ef3
  ring

/-- At V = 3/4, two steps of map III turn a deviation d > 0 from the physical root 2/3 into exactly d − 9d³/8 − 27d⁴/64. -/
theorem map_three_double_step_at_three_quarters (d : ℝ) (hd : 0 < d) :
    1 - 3 / 4 * (1 - 3 / 4 * (2 / 3 + d) ^ 2) ^ 2 = 2 / 3 + d - 9 * d ^ 3 / 8 - 27 * d ^ 4 / 64 := by
  ring

/-- For lam > 0, the mixed form of map III, Y ↦ (1 − lam)·Y + lam·(1 − VY²), has derivative 1 − lam·Rt with respect to Y at the physical root. -/
theorem mixed_map_three_slope_at_physical_root (V lam Rt Yp : ℝ) (hV : 0 < V) (hlam : 0 < lam) (eRt : Rt = √(1 + 4 * V))
    (eYp : Yp = ((-1) + Rt) / (2 * V)) :
    deriv (fun Y ↦ (1 - lam) * Y + lam * (1 - V * Y ^ 2)) Yp = 1 - lam * Rt := by
  subst eYp eRt
  have hder : HasDerivAt (fun Y ↦ (1 - lam) * Y + lam * (1 - V * Y ^ 2)) _ (((-1) + √(1 + 4 * V)) / (2 * V)) :=
    ((hasDerivAt_id' _).const_mul (1 - lam)).fun_add (((((hasDerivAt_id' _).fun_pow 2).const_mul V).const_sub 1).const_mul lam)
  rw [hder.deriv]
  grind

end RootsAndIterationMapsOfThe
